import Mathlib

/-!
# Surface potential of a MOS structure: iteration slope and capacitance ratios

A MOS structure has a uniformly doped p-type body (acceptor density N_A), Boltzmann electrons, negligible holes and a bias-independent oxide charge. The field vanishes at zero potential, and a negligible constant is dropped from the squared surface field.

p is the surface potential, f the thermal voltage k_BT/q, and B = 2φ_F + V_CB, with Fermi potential φ_F and channel-to-body voltage V_CB. v is the gate-to-body voltage minus the flat-band voltage, and g = √(2qε_sN_A)/C_ox, with semiconductor permittivity ε_s and oxide capacitance per area C_ox. en is the surface electron density divided by N_A, and ss = p + f·en. us = g√ss is the magnitude of the semiconductor charge per area divided by C_ox. cbs and cis are the doping and electron parts of the semiconductor capacitance per area, each divided by C_ox.
-/

open Real

namespace SurfacePotentialOfAMosStructure

/-- The square-root iteration map for the surface potential, which subtracts us from a fixed v, has slope −(cbs + cis). This is minus the semiconductor capacitance divided by the oxide capacitance. -/
theorem square_root_iteration_slope_eq_neg_capacitance_ratio (p f B g v en ss us cbs cis : ℝ) (hp : 0 < p) (hf : 0 < f) (hB : 0 < B) (hg : 0 < g)
    (hv : 0 < v) (een : en = exp ((p - B) / f)) (ess : ss = p + f * en) (eus : us = g * √ss)
    (ecbs : cbs = g ^ 2 / (2 * us)) (ecis : cis = cbs * en) :
    deriv (fun p ↦ v - g * √(p + f * exp ((p - B) / f))) p = -(cbs + cis) := by
  subst ecis ecbs eus ess een
  have hder : HasDerivAt (fun p ↦ v - g * √(p + f * exp ((p - B) / f))) _ p :=
    ((((hasDerivAt_id' _).fun_add ((((hasDerivAt_id' _).sub_const B).div_const f).exp.const_mul f)).sqrt (by positivity)).const_mul g).const_sub v
  rw [hder.deriv]
  field_simp

/-- This is the derivative, with respect to surface potential at fixed B, of the sum of the electron and doping capacitances divided by the oxide capacitance. -/
theorem deriv_sum_of_electron_and_doping_capacitance_ratios (p f B g en ss : ℝ) (hp : 0 < p) (hf : 0 < f) (hB : 0 < B) (hg : 0 < g)
    (een : en = exp ((p - B) / f)) (ess : ss = p + f * en) :
    deriv (fun p ↦ g * (exp ((p - B) / f) + 1) / (2 * √(p + f * exp ((p - B) / f)))) p = g / (2 * (√ss) ^ 3) * (en * (p / f - 1) + (en ^ 2 - 1) / 2) := by
  subst ess een
  have hder : HasDerivAt (fun p ↦ g * (exp ((p - B) / f) + 1) / (2 * √(p + f * exp ((p - B) / f)))) _ p :=
    (((((hasDerivAt_id' _).sub_const B).div_const f).exp.add_const 1).const_mul g).fun_div ((((hasDerivAt_id' _).fun_add ((((hasDerivAt_id' _).sub_const B).div_const f).exp.const_mul f)).sqrt (by positivity)).const_mul 2) (by positivity)
  rw [hder.deriv]
  field_simp
  rw [Real.sq_sqrt (by positivity)]
  ring

/-- This is the derivative, with respect to surface potential at fixed B, of the electron capacitance minus the doping capacitance, divided by the oxide capacitance. -/
theorem deriv_electron_minus_doping_capacitance_ratio (p f B g en ss : ℝ) (hp : 0 < p) (hf : 0 < f) (hB : 0 < B) (hg : 0 < g)
    (een : en = exp ((p - B) / f)) (ess : ss = p + f * en) :
    deriv (fun p ↦ g * (exp ((p - B) / f) - 1) / (2 * √(p + f * exp ((p - B) / f)))) p = g / (2 * (√ss) ^ 3) * (en * p / f + (en ^ 2 + 1) / 2) := by
  subst ess een
  have hder : HasDerivAt (fun p ↦ g * (exp ((p - B) / f) - 1) / (2 * √(p + f * exp ((p - B) / f)))) _ p :=
    (((((hasDerivAt_id' _).sub_const B).div_const f).exp.sub_const 1).const_mul g).fun_div ((((hasDerivAt_id' _).fun_add ((((hasDerivAt_id' _).sub_const B).div_const f).exp.const_mul f)).sqrt (by positivity)).const_mul 2) (by positivity)
  rw [hder.deriv]
  field_simp
  rw [Real.sq_sqrt (by positivity)]
  ring

/-- The gate voltage needed for a given surface potential changes with that potential at the rate 1 + cbs + cis, at fixed B. -/
theorem deriv_gate_voltage_wrt_surface_potential (p f B g en ss us cbs cis : ℝ) (hp : 0 < p) (hf : 0 < f) (hB : 0 < B) (hg : 0 < g)
    (een : en = exp ((p - B) / f)) (ess : ss = p + f * en) (eus : us = g * √ss)
    (ecbs : cbs = g ^ 2 / (2 * us)) (ecis : cis = cbs * en) :
    deriv (fun p ↦ p + g * √(p + f * exp ((p - B) / f))) p = 1 + cbs + cis := by
  subst ecis ecbs eus ess een
  have hder : HasDerivAt (fun p ↦ p + g * √(p + f * exp ((p - B) / f))) _ p :=
    (hasDerivAt_id' _).fun_add ((((hasDerivAt_id' _).fun_add ((((hasDerivAt_id' _).sub_const B).div_const f).exp.const_mul f)).sqrt (by positivity)).const_mul g)
  rw [hder.deriv]
  field_simp
  ring

end SurfacePotentialOfAMosStructure
